import Mathlib

/-!
# Hard spherocylinders: second virial coefficient and scaled particle equation of state

A homogeneous, isotropic suspension holds identical hard rods, each a cylinder closed by two hemispheres. Ds is the diameter, Ls the length of the cylindrical part, and g the aspect ratio (tip-to-tip length over diameter), so Ls = (g − 1)Ds. A rod has volume v = πDs²Ls/4 + πDs³/6, surface area S = πDs(Ls + Ds) and mean radius of curvature R = Ds/2 + Ls/4. The shape parameter is a = RS/(3v), equal to 1 for spheres. The second virial coefficient B₂ is half the orientation-averaged excluded volume; for convex bodies it equals v + RS. With volume fraction x and w = x/(1 − x), scaled particle theory gives dp/dw = (1 + 3aw)² for the reduced osmotic pressure p = Πv/(kT), where Π is the osmotic pressure and kT the thermal energy. The compressibility factor is Z = p/x. The theorems verify algebraic steps.
-/

open Real

namespace HardSpherocylindersSecondVirialCoefficientAnd

/-- For a spherocylinder of diameter Ds and aspect ratio g, the shape parameter RS/(3v) equals g(g + 1)/(3g − 1), provided the denominators are nonzero. -/
theorem spherocylinder_shape_parameter_from_aspect_ratio (Ds g : ℝ) (hDs : 0 < Ds) (hg : 0 < g)
    (hne : 3 * (π * Ds ^ 2 * (g - 1) * Ds / 4 + π * Ds ^ 3 / 6) ≠ 0) (hne1 : 3 * g - 1 ≠ 0) :
    (Ds / 2 + (g - 1) * Ds / 4) * π * Ds * (g * Ds) / (3 * (π * Ds ^ 2 * (g - 1) * Ds / 4 + π * Ds ^ 3 / 6)) = g * (g + 1) / (3 * g - 1) := by
  grind

/-- The expression πDs·Ls²/4 + πDs²·Ls + 2πDs³/3 for B₂, half the orientation-averaged excluded volume of two spherocylinders, equals v + RS. -/
theorem half_mean_excluded_volume_eq_volume_add_radius_mul_surface (Ds Ls : ℝ) (hDs : 0 < Ds) (hLs : 0 < Ls) :
    π * Ds * Ls ^ 2 / 4 + π * Ds ^ 2 * Ls + 2 * π * Ds ^ 3 / 3 = π * Ds ^ 2 * Ls / 4 + π * Ds ^ 3 / 6 + (Ds / 2 + Ls / 4) * π * Ds * (Ls + Ds) := by
  ring

/-- The integrated scaled particle expression for the reduced pressure, ((1 + 3aw)³ − 1)/(9a), equals w + 3aw² + 3a²w³. -/
theorem scaled_particle_pressure_expanded_as_cubic (a w : ℝ) (ha : 0 < a) (hw : 0 < w) :
    ((1 + 3 * a * w) ^ 3 - 1) / (9 * a) = w + 3 * a * w ^ 2 + 3 * a ^ 2 * w ^ 3 := by
  field_simp
  ring

/-- For spheres (a = 1) at volume fraction x, the three terms of the scaled particle compressibility factor, 1/(1 − x) + 3x/(1 − x)² + 3x²/(1 − x)³, add up to (1 + x + x²)/(1 − x)³. -/
theorem sphere_compressibility_factor_as_single_fraction (x : ℝ) (hx : 0 < x) (hne : 1 - x ≠ 0) (hne1 : (1 - x) ^ 2 ≠ 0) (hne2 : (1 - x) ^ 3 ≠ 0) :
    1 / (1 - x) + 3 * x / (1 - x) ^ 2 + 3 * x ^ 2 / (1 - x) ^ 3 = (1 + x + x ^ 2) / (1 - x) ^ 3 := by
  field_simp
  ring

end HardSpherocylindersSecondVirialCoefficientAnd
